import Mathlib

/-!
# Multipole expansion of two molecules: a rank-1 derivative and tetrahedral cosine sums

Two molecules A and B are sets of fixed point charges interacting by Coulomb's law. The vector R = (X, Y, Z) points from the origin of A to that of B and has length r; X, Y, Z are assumed positive.

For charges displaced by a and b from their respective origins, the multipole series comes from expanding 1/|R + t(b − a)| in t. Here a = (1, 2, −1) and b = (2, −1, 3), with scalar products aR = a·R and bR = b·R.

In a model of NH₄⁺ (A, origin at nitrogen) with Cl⁻ (B, a point charge), the N–H bonds point along (1, 1, 1), (1, −1, −1), (−1, 1, −1), (−1, −1, 1). The cosines of their angles with R are c1, c2, c3, c4, and pp = XYZ/r³ is the product of the components of R/r.
-/

open Real

namespace MultipoleExpansionOfTwoMoleculesA

/-- For the displacements a = (1, 2, −1) and b = (2, −1, 3), and R with positive components, the derivative of 1/|R + t(b − a)| with respect to t at t = 0 is −(b·R − a·R)/r³. -/
theorem inverse_distance_first_derivative_example (X Y Z aR bR r : ℝ) (hX : 0 < X) (hY : 0 < Y) (hZ : 0 < Z)
    (hne : √((X + 0) ^ 2 + (Y - 3 * 0) ^ 2 + (Z + 4 * 0) ^ 2) ≠ 0) (eaR : aR = X + 2 * Y - Z)
    (ebR : bR = 2 * X - Y + 3 * Z) (er : r = √(X ^ 2 + Y ^ 2 + Z ^ 2)) :
    deriv (fun t ↦ 1 / √((X + t) ^ 2 + (Y - 3 * t) ^ 2 + (Z + 4 * t) ^ 2)) 0 = (-(bR - aR)) / r ^ 3 := by
  subst er ebR eaR
  have hder : HasDerivAt (fun t ↦ 1 / √((X + t) ^ 2 + (Y - 3 * t) ^ 2 + (Z + 4 * t) ^ 2)) _ 0 :=
    (hasDerivAt_const _ 1).fun_div ((((((hasDerivAt_id' _).const_add X).fun_pow 2).fun_add ((((hasDerivAt_id' _).const_mul 3).const_sub Y).fun_pow 2)).fun_add ((((hasDerivAt_id' _).const_mul 4).const_add Z).fun_pow 2)).sqrt (by positivity)) (by positivity)
  rw [hder.deriv]
  ring

/-- For R with positive components, the cubes of the cosines of the angles between R and the four tetrahedral bonds sum to 8·pp/√3. -/
theorem tetrahedral_cosines_sum_of_cubes (X Y Z r c1 c2 c3 c4 pp : ℝ) (hX : 0 < X) (hY : 0 < Y) (hZ : 0 < Z)
    (er : r = √(X ^ 2 + Y ^ 2 + Z ^ 2)) (ec1 : c1 = (X + Y + Z) / (√3 * r))
    (ec2 : c2 = (X - Y - Z) / (√3 * r)) (ec3 : c3 = ((-X) + Y - Z) / (√3 * r))
    (ec4 : c4 = ((-X) - Y + Z) / (√3 * r)) (epp : pp = X * Y * Z / r ^ 3) :
    c1 ^ 3 + c2 ^ 3 + c3 ^ 3 + c4 ^ 3 = 8 * pp / √3 := by
  subst epp ec4 ec3 ec2 ec1 er
  field_simp
  rw [Real.sq_sqrt (by positivity)]
  ring

/-- For R with positive components, the fifth powers of the cosines of the angles between R and the four tetrahedral bonds sum to 80·pp/(9√3). -/
theorem tetrahedral_cosines_sum_of_fifth_powers (X Y Z r c1 c2 c3 c4 pp : ℝ) (hX : 0 < X) (hY : 0 < Y) (hZ : 0 < Z)
    (er : r = √(X ^ 2 + Y ^ 2 + Z ^ 2)) (ec1 : c1 = (X + Y + Z) / (√3 * r))
    (ec2 : c2 = (X - Y - Z) / (√3 * r)) (ec3 : c3 = ((-X) + Y - Z) / (√3 * r))
    (ec4 : c4 = ((-X) - Y + Z) / (√3 * r)) (epp : pp = X * Y * Z / r ^ 3) :
    c1 ^ 5 + c2 ^ 5 + c3 ^ 5 + c4 ^ 5 = 80 * pp / (9 * √3) := by
  subst epp ec4 ec3 ec2 ec1 er
  grind

end MultipoleExpansionOfTwoMoleculesA
